import Mathlib

/-!
# Threshold count for disturbance of a stored one in DRAM

A DRAM cell stores a one as the voltage vd on a capacitor of capacitance cs. Each activation of a neighbouring row adds on average ng electrons to the storage node, each of charge −q with q the elementary charge; other leakage is neglected. For sensing, the cell shares its charge with a disconnected bitline of capacitance cb, precharged to vd/2. A one is read if the bitline then lies above vd/2 by more than the sense amplifier's offset voltage vo. The threshold count nsym is the number of activations, treated as continuous, at which the bitline lies above vd/2 by exactly vo.
-/

open Real

namespace ThresholdCountForDisturbanceOfA

/-- After the threshold number of activations, the storage node voltage vd − q·ng·nsym/cs equals half the supply voltage vd plus the offset voltage multiplied by 1 + cb/cs. -/
theorem cell_voltage_at_threshold_count (cs cb vd vo q ng nsym : ℝ) (hcs : 0 < cs) (hcb : 0 < cb) (hvd : 0 < vd) (hvo : 0 < vo)
    (hq : 0 < q) (hng : 0 < ng) (ensym : nsym = (cs * vd / 2 - (cs + cb) * vo) / (q * ng)) :
    vd - q * ng * nsym / cs = vd / 2 + (1 + cb / cs) * vo := by
  subst ensym
  field_simp
  ring

/-- The derivative of the threshold count with respect to the bitline capacitance, with all other quantities held fixed, is −vo/(q·ng). -/
theorem deriv_threshold_count_wrt_bitline_capacitance (cs cb vd vo q ng : ℝ) (hcs : 0 < cs) (hcb : 0 < cb) (hvd : 0 < vd) (hvo : 0 < vo)
    (hq : 0 < q) (hng : 0 < ng) :
    deriv (fun cb ↦ (cs * vd / 2 - (cs + cb) * vo) / (q * ng)) cb = (-vo) / (q * ng) := by
  have hder : HasDerivAt (fun cb ↦ (cs * vd / 2 - (cs + cb) * vo) / (q * ng)) _ cb :=
    ((((hasDerivAt_id' _).const_add cs).mul_const vo).const_sub (cs * vd / 2)).div_const (q * ng)
  rw [hder.deriv]
  ring

end ThresholdCountForDisturbanceOfA
